import Mathlib

/-!
# Sensitivity of the temperature rise at which a tin finish yields

A flat, isotropic tin finish is perfectly bonded to a thick, freely expanding base and heated uniformly from a stress-free state. The finish has Young's modulus Y, Poisson's ratio n, yield stress y and linear thermal expansion coefficient a; the base has expansion coefficient b. All five are positive and independent of temperature, and a ≠ b. While the finish is elastic, a temperature rise ΔT produces the equibiaxial stress −Y(a − b)ΔT/(1 − n). By the von Mises condition, it yields when the magnitude of this stress reaches y.

The theorems take as given Tsym = y(1 − n)/(Y(a − b)), assumed nonzero. For a > b, as for tin on copper, Tsym is the temperature rise at the onset of yield; for a < b that rise is −Tsym. Each derivative varies one parameter and holds the other four fixed.
-/

open Real

namespace SensitivityOfTheTemperatureRiseAt

/-- The derivative of Tsym with respect to the yield stress y, divided by Tsym, equals 1/y. -/
theorem yield_rise_log_deriv_wrt_yield_stress (Y y n a b Tsym : ℝ) (hY : 0 < Y) (hy : 0 < y) (hn : 0 < n) (ha : 0 < a) (hb : 0 < b)
    (hne : Y * (a - b) ≠ 0) (hne1 : Tsym ≠ 0) (eTsym : Tsym = y * (1 - n) / (Y * (a - b))) :
    deriv (fun y ↦ y * (1 - n) / (Y * (a - b))) y / Tsym = 1 / y := by
  subst eTsym
  have hder : HasDerivAt (fun y ↦ y * (1 - n) / (Y * (a - b))) _ y :=
    ((hasDerivAt_id' _).mul_const (1 - n)).div_const (Y * (a - b))
  rw [hder.deriv]
  grind

/-- The derivative of Tsym with respect to Young's modulus Y, divided by Tsym, equals −1/Y. -/
theorem yield_rise_log_deriv_wrt_youngs_modulus (Y y n a b Tsym : ℝ) (hY : 0 < Y) (hy : 0 < y) (hn : 0 < n) (ha : 0 < a) (hb : 0 < b)
    (hne : Y * (a - b) ≠ 0) (hne1 : Tsym ≠ 0) (eTsym : Tsym = y * (1 - n) / (Y * (a - b))) :
    deriv (fun Y ↦ y * (1 - n) / (Y * (a - b))) Y / Tsym = (-1) / Y := by
  subst eTsym
  have hder : HasDerivAt (fun Y ↦ y * (1 - n) / (Y * (a - b))) _ Y :=
    (hasDerivAt_const _ (y * (1 - n))).fun_div ((hasDerivAt_id' _).mul_const (a - b)) hne
  rw [hder.deriv]
  grind

/-- The derivative of Tsym with respect to Poisson's ratio n, divided by Tsym, equals −1/(1 − n). -/
theorem yield_rise_log_deriv_wrt_poisson_ratio (Y y n a b Tsym : ℝ) (hY : 0 < Y) (hy : 0 < y) (hn : 0 < n) (ha : 0 < a) (hb : 0 < b)
    (hne : Y * (a - b) ≠ 0) (hne1 : Tsym ≠ 0) (hne2 : 1 - n ≠ 0)
    (eTsym : Tsym = y * (1 - n) / (Y * (a - b))) :
    deriv (fun n ↦ y * (1 - n) / (Y * (a - b))) n / Tsym = (-1) / (1 - n) := by
  subst eTsym
  have hder : HasDerivAt (fun n ↦ y * (1 - n) / (Y * (a - b))) _ n :=
    (((hasDerivAt_id' _).const_sub 1).const_mul y).div_const (Y * (a - b))
  rw [hder.deriv]
  grind

/-- The derivative of Tsym with respect to the expansion coefficient a of the finish, divided by Tsym, equals −1/(a − b), minus the reciprocal of the expansion mismatch. -/
theorem yield_rise_log_deriv_wrt_finish_expansion (Y y n a b Tsym : ℝ) (hY : 0 < Y) (hy : 0 < y) (hn : 0 < n) (ha : 0 < a) (hb : 0 < b)
    (hne : Y * (a - b) ≠ 0) (hne1 : Tsym ≠ 0) (hne2 : a - b ≠ 0)
    (eTsym : Tsym = y * (1 - n) / (Y * (a - b))) :
    deriv (fun a ↦ y * (1 - n) / (Y * (a - b))) a / Tsym = (-1) / (a - b) := by
  subst eTsym
  have hder : HasDerivAt (fun a ↦ y * (1 - n) / (Y * (a - b))) _ a :=
    (hasDerivAt_const _ (y * (1 - n))).fun_div (((hasDerivAt_id' _).sub_const b).const_mul Y) hne
  rw [hder.deriv]
  grind

/-- The derivative of Tsym with respect to the expansion coefficient b of the base, divided by Tsym, equals 1/(a − b), the reciprocal of the expansion mismatch. -/
theorem yield_rise_log_deriv_wrt_base_expansion (Y y n a b Tsym : ℝ) (hY : 0 < Y) (hy : 0 < y) (hn : 0 < n) (ha : 0 < a) (hb : 0 < b)
    (hne : Y * (a - b) ≠ 0) (hne1 : Tsym ≠ 0) (hne2 : a - b ≠ 0)
    (eTsym : Tsym = y * (1 - n) / (Y * (a - b))) :
    deriv (fun b ↦ y * (1 - n) / (Y * (a - b))) b / Tsym = 1 / (a - b) := by
  subst eTsym
  have hder : HasDerivAt (fun b ↦ y * (1 - n) / (Y * (a - b))) _ b :=
    (hasDerivAt_const _ (y * (1 - n))).fun_div (((hasDerivAt_id' _).const_sub a).const_mul Y) hne
  rw [hder.deriv]
  grind

end SensitivityOfTheTemperatureRiseAt
